import Mathlib

/-!
# Interstitial yield of an oxide precipitate in silicon: sensitivity to the measured radii

A spherical oxide precipitate of radius rr, with a uniform number density CC of oxygen atoms, grows in silicon, a diamond-cubic lattice with lattice constant aa. Each added oxygen atom releases on average g self-interstitials. All of these, and no others, are assumed to condense in one flat, circular Frank loop of radius RR: a full disc of one extra {111} double layer, with 8/(√3·aa²) atoms per unit area. Equating the emitted atoms with those in the loop gives the yield g = 2√3·RR²/(aa²·CC·rr³), which is taken as given here. The factor lam multiplies both measured radii, as when they share one length calibration; lam = 1 means a correct scale. All these quantities are positive, and log is the natural logarithm. The theorems give derivatives of the logarithm of the yield, or of its radius-dependent factor RR²/rr³.
-/

open Real

namespace InterstitialYieldOfAnOxidePrecipitate

/-- At fixed precipitate radius, lattice constant and oxygen density, the derivative of the logarithm of the yield with respect to the loop radius RR is 2/RR. -/
theorem deriv_log_yield_wrt_loop_radius (rr RR aa CC : ℝ) (hrr : 0 < rr) (hRR : 0 < RR) (haa : 0 < aa) (hCC : 0 < CC) :
    deriv (fun RR ↦ log (2 * √3 * RR ^ 2 / (aa ^ 2 * CC * rr ^ 3))) RR = 2 / RR := by
  have hder : HasDerivAt (fun RR ↦ log (2 * √3 * RR ^ 2 / (aa ^ 2 * CC * rr ^ 3))) _ RR :=
    ((((hasDerivAt_id' _).fun_pow 2).const_mul (2 * √3)).div_const (aa ^ 2 * CC * rr ^ 3)).log (by positivity)
  rw [hder.deriv]
  field_simp
  ring

/-- When both radii are multiplied by lam, the radius-dependent factor of the yield becomes (lam·RR)²/(lam·rr)³. The derivative of its logarithm with respect to lam, multiplied by lam, equals −1. -/
theorem log_sensitivity_to_common_length_scale_eq_neg_one (rr RR lam : ℝ) (hrr : 0 < rr) (hRR : 0 < RR) (hlam : 0 < lam) :
    lam * deriv (fun lam ↦ log ((lam * RR) ^ 2 / (lam * rr) ^ 3)) lam = -1 := by
  have hder : HasDerivAt (fun lam ↦ log ((lam * RR) ^ 2 / (lam * rr) ^ 3)) _ lam :=
    ((((hasDerivAt_id' _).mul_const RR).fun_pow 2).fun_div (((hasDerivAt_id' _).mul_const rr).fun_pow 3) (by positivity)).log (by positivity)
  rw [hder.deriv]
  field_simp
  ring

end InterstitialYieldOfAnOxidePrecipitate
